import Mathlib

/-!
# Kernels of the anchored Kramers–Kronig relation

The Kramers–Kronig relation gives f₁, the real part of the atomic scattering factor of a film, at photon energy v from the absorption part f₂: f₁(v) is a constant, the high-energy limit of f₁, plus 2/π times the principal-value integral of u·f₂(u)/(v² − u²) over u from 0 to ∞. Subtracting the same relation at an anchor energy w, where f₁ has been measured, removes the constant and leaves a difference of two kernels. The theorems concern these kernels at a single value of u. Here u is the photon energy of the absorption data (the integration variable), v is the energy at which f₁ is sought, and w is the anchor energy. All three are positive, and u differs from both v and w.
-/

open Real

namespace KernelsOfTheAnchoredKramersKronig

/-- The Kramers–Kronig kernel at energy v minus the kernel at the anchor energy w equals the single fraction (w² − v²)/((u² − v²)(u² − w²)). -/
theorem subtracted_kernel_eq_single_fraction (u v w : ℝ) (hu : 0 < u) (hv : 0 < v) (hw : 0 < w) (hne : v ^ 2 - u ^ 2 ≠ 0)
    (hne1 : w ^ 2 - u ^ 2 ≠ 0) (hne2 : (u ^ 2 - v ^ 2) * (u ^ 2 - w ^ 2) ≠ 0) :
    1 / (v ^ 2 - u ^ 2) - 1 / (w ^ 2 - u ^ 2) = (w ^ 2 - v ^ 2) / ((u ^ 2 - v ^ 2) * (u ^ 2 - w ^ 2)) := by
  grind

/-- The subtracted kernel divided by the unsubtracted kernel 1/(v² − u²) equals (v² − w²)/(u² − w²). This is the relative weight, with its sign, that the subtraction gives to absorption data at energy u. -/
theorem subtracted_kernel_div_unsubtracted_kernel (u v w : ℝ) (hu : 0 < u) (hv : 0 < v) (hw : 0 < w) (hne : v ^ 2 - u ^ 2 ≠ 0)
    (hne1 : w ^ 2 - u ^ 2 ≠ 0) (hne2 : u ^ 2 - w ^ 2 ≠ 0) :
    (1 / (v ^ 2 - u ^ 2) - 1 / (w ^ 2 - u ^ 2)) * (v ^ 2 - u ^ 2) = (v ^ 2 - w ^ 2) / (u ^ 2 - w ^ 2) := by
  field_simp
  ring

end KernelsOfTheAnchoredKramersKronig
